import Mathlib

/-!
# Bond voltage and line currents in a bonded lap joint

Two identical thin metal lines are bonded face to face over an overlap 0 ≤ x ≤ Ls, with x the position along them. Conduction is steady and ohmic, the bond is uniform and the surroundings insulate. The total current cur enters through line 1 at x = 0 and leaves through line 2 at x = Ls.

Each line has resistance rs per unit length, the bond has conductance gs per unit length, and bs is the transfer length, with gs = 1/(2·rs·bs²). Write ξ = (x − Ls/2)/bs and λ = Ls/(2·bs). The bond voltage (potential of line 1 minus that of line 2) is Us = rs·cur·bs·cosh ξ/sinh λ. The currents in lines 1 and 2, positive toward increasing x, are I1s = (cur/2)(1 − sinh ξ/sinh λ) and I2s = (cur/2)(1 + sinh ξ/sinh λ). The theorems check these profiles against line equations and end conditions.
-/

open Real

namespace BondVoltageAndLineCurrentsIn

/-- The derivative of the current in line 1 with respect to x equals −gs·Us: per unit length, line 1 loses the current that crosses the bond. -/
theorem line_one_current_slope_eq_neg_bond_leakage (x Ls bs rs cur Us gs : ℝ) (hx : 0 < x) (hLs : 0 < Ls) (hbs : 0 < bs) (hrs : 0 < rs)
    (hcur : 0 < cur)
    (eUs : Us = rs * cur * bs * cosh ((x - Ls / 2) / bs) / sinh (Ls / (2 * bs)))
    (egs : gs = 1 / (2 * rs * bs ^ 2)) :
    deriv (fun x ↦ cur / 2 * (1 - sinh ((x - Ls / 2) / bs) / sinh (Ls / (2 * bs)))) x = (-gs) * Us := by
  subst egs eUs
  have hder : HasDerivAt (fun x ↦ cur / 2 * (1 - sinh ((x - Ls / 2) / bs) / sinh (Ls / (2 * bs)))) _ x :=
    (((((hasDerivAt_id' _).sub_const (Ls / 2)).div_const bs).sinh.div_const (sinh (Ls / (2 * bs)))).const_sub 1).const_mul (cur / 2)
  rw [hder.deriv]
  field_simp

/-- The derivative of the current in line 2 with respect to x equals gs·Us: per unit length, line 2 gains the current that crosses the bond. -/
theorem line_two_current_slope_eq_bond_leakage (x Ls bs rs cur Us gs : ℝ) (hx : 0 < x) (hLs : 0 < Ls) (hbs : 0 < bs) (hrs : 0 < rs)
    (hcur : 0 < cur)
    (eUs : Us = rs * cur * bs * cosh ((x - Ls / 2) / bs) / sinh (Ls / (2 * bs)))
    (egs : gs = 1 / (2 * rs * bs ^ 2)) :
    deriv (fun x ↦ cur / 2 * (1 + sinh ((x - Ls / 2) / bs) / sinh (Ls / (2 * bs)))) x = gs * Us := by
  subst egs eUs
  have hder : HasDerivAt (fun x ↦ cur / 2 * (1 + sinh ((x - Ls / 2) / bs) / sinh (Ls / (2 * bs)))) _ x :=
    (((((hasDerivAt_id' _).sub_const (Ls / 2)).div_const bs).sinh.div_const (sinh (Ls / (2 * bs)))).const_add 1).const_mul (cur / 2)
  rw [hder.deriv]
  field_simp

/-- At the end x = Ls of the overlap, the current in line 2 equals the total current cur. -/
theorem line_two_carries_total_current_at_exit (Ls bs cur : ℝ) (hLs : 0 < Ls) (hbs : 0 < bs) (hcur : 0 < cur) :
    cur / 2 * (1 + sinh ((Ls - Ls / 2) / bs) / sinh (Ls / (2 * bs))) = cur := by
  field_simp
  ring

/-- The derivative of the bond voltage with respect to x equals −rs times the difference I1s − I2s of the two line currents. -/
theorem bond_voltage_slope_eq_neg_resistance_mul_current_difference (x Ls bs rs cur I1s I2s : ℝ) (hx : 0 < x) (hLs : 0 < Ls) (hbs : 0 < bs) (hrs : 0 < rs)
    (hcur : 0 < cur)
    (eI1s : I1s = cur / 2 * (1 - sinh ((x - Ls / 2) / bs) / sinh (Ls / (2 * bs))))
    (eI2s : I2s = cur / 2 * (1 + sinh ((x - Ls / 2) / bs) / sinh (Ls / (2 * bs)))) :
    deriv (fun x ↦ rs * cur * bs * cosh ((x - Ls / 2) / bs) / sinh (Ls / (2 * bs))) x = (-rs) * (I1s - I2s) := by
  subst eI2s eI1s
  have hder : HasDerivAt (fun x ↦ rs * cur * bs * cosh ((x - Ls / 2) / bs) / sinh (Ls / (2 * bs))) _ x :=
    ((((hasDerivAt_id' _).sub_const (Ls / 2)).div_const bs).cosh.const_mul (rs * cur * bs)).div_const (sinh (Ls / (2 * bs)))
  rw [hder.deriv]
  field_simp
  ring

/-- At the end x = Ls of the overlap, the derivative of the bond voltage with respect to x equals rs·cur. -/
theorem bond_voltage_slope_at_exit (Ls bs rs cur : ℝ) (hLs : 0 < Ls) (hbs : 0 < bs) (hrs : 0 < rs) (hcur : 0 < cur) :
    deriv (fun x ↦ rs * cur * bs * cosh ((x - Ls / 2) / bs) / sinh (Ls / (2 * bs))) Ls = rs * cur := by
  have hder : HasDerivAt (fun x ↦ rs * cur * bs * cosh ((x - Ls / 2) / bs) / sinh (Ls / (2 * bs))) _ Ls :=
    ((((hasDerivAt_id' _).sub_const (Ls / 2)).div_const bs).cosh.const_mul (rs * cur * bs)).div_const (sinh (Ls / (2 * bs)))
  rw [hder.deriv]
  field_simp
  ring

end BondVoltageAndLineCurrentsIn
